import Mathlib

/-!
# Curvature and stress of a ground wafer with an expanding damaged layer

A free, linearly elastic wafer of total thickness h has on its ground face a damaged layer of depth d with uniform in-plane eigenstrain (stress-free expansion) e > 0. Layer and crystal share the biaxial modulus M. The coordinate z runs from the undamaged front face (−h/2) to the ground face (+h/2). For small deflections, force and moment balance give the mid-plane strain ε₀ = ed/h and the curvature κ = 6ed(h−d)/h³, positive when the ground face is convex. The in-plane stress, tension positive, is M(ε₀+κz) in the undamaged crystal and M(ε₀+κz−e) in the layer. These expressions are taken as premises. In the theorems, kap is κ, kapS is Stoney's curvature 6ed/h², xi is d/h and lam is h/d. Derivatives are with respect to h at fixed d and e.
-/

open Real

namespace CurvatureAndStressOfAGround

/-- With d = xi·h, the stress M(ε₀ + κz) in the undamaged crystal equals M·e·(xi + 6·xi·(1 − xi)·z/h). -/
theorem stress_profile_in_undamaged_crystal (h e M xi z : ℝ) (hh : 0 < h) (he : 0 < e) (hM : 0 < M) (hxi : 0 < xi) :
    M * (e * (xi * h) / h + 6 * e * (xi * h) * (h - xi * h) / h ^ 3 * z) = M * e * (xi + 6 * xi * (1 - xi) * z / h) := by
  field_simp

/-- At the undamaged front face, z = −h/2, the stress is −M·e·xi·(2 − 3·xi). -/
theorem stress_at_front_face (h e M xi : ℝ) (hh : 0 < h) (he : 0 < e) (hM : 0 < M) (hxi : 0 < xi) :
    M * (e * (xi * h) / h - 6 * e * (xi * h) * (h - xi * h) / h ^ 3 * h / 2) = (-M) * e * xi * (2 - 3 * xi) := by
  field_simp
  ring

/-- On the undamaged side of the interface, z = h/2 − d, the stress is M·e·xi·(4 − 9·xi + 6·xi²). -/
theorem stress_directly_beneath_damaged_layer (h e M xi : ℝ) (hh : 0 < h) (he : 0 < e) (hM : 0 < M) (hxi : 0 < xi) :
    M * (e * (xi * h) / h + 6 * e * (xi * h) * (h - xi * h) / h ^ 3 * (h / 2 - xi * h)) = M * e * xi * (4 - 9 * xi + 6 * xi ^ 2) := by
  field_simp
  ring

/-- At the ground face, z = h/2, where the eigenstrain is e, the stress is −M·e·(1 − xi)·(1 − 3·xi). -/
theorem stress_at_ground_face (h e M xi : ℝ) (hh : 0 < h) (he : 0 < e) (hM : 0 < M) (hxi : 0 < xi) :
    M * (e * (xi * h) / h + 6 * e * (xi * h) * (h - xi * h) / h ^ 3 * h / 2 - e) = (-M) * e * (1 - xi) * (1 - 3 * xi) := by
  field_simp
  ring

/-- The curvature equals Stoney's curvature times 1 − d/h, the undamaged fraction of the thickness. -/
theorem curvature_eq_stoney_times_undamaged_fraction (h d e kap kapS : ℝ) (hh : 0 < h) (hd : 0 < d) (he : 0 < e)
    (ekap : kap = 6 * e * d * (h - d) / h ^ 3) (ekapS : kapS = 6 * e * d / h ^ 2) :
    kap = kapS * (1 - d / h) := by
  subst ekapS ekap
  field_simp

/-- For h ≠ d, the relative error (kapS − kap)/kap of Stoney's curvature is d/(h − d). -/
theorem relative_error_of_stoney_curvature (h d e kap kapS : ℝ) (hh : 0 < h) (hd : 0 < d) (he : 0 < e) (hne : kap ≠ 0)
    (hne1 : h - d ≠ 0) (ekap : kap = 6 * e * d * (h - d) / h ^ 3)
    (ekapS : kapS = 6 * e * d / h ^ 2) :
    (kapS - kap) / kap = d / (h - d) := by
  subst ekapS ekap
  field_simp
  ring

/-- For h ≠ d, the local exponent (h/κ)·∂κ/∂h of the curvature's dependence on thickness, at fixed d and e, is −2 + d/(h − d). -/
theorem local_thickness_exponent_of_curvature (h d e kap : ℝ) (hh : 0 < h) (hd : 0 < d) (he : 0 < e) (hne : kap ≠ 0) (hne1 : h - d ≠ 0)
    (ekap : kap = 6 * e * d * (h - d) / h ^ 3) :
    h * deriv (fun h ↦ 6 * e * d * (h - d) / h ^ 3) h / kap = (-2) + d / (h - d) := by
  subst ekap
  have hder : HasDerivAt (fun h ↦ 6 * e * d * (h - d) / h ^ 3) _ h :=
    (((hasDerivAt_id' _).sub_const d).const_mul (6 * e * d)).fun_div ((hasDerivAt_id' _).fun_pow 3) (by positivity)
  rw [hder.deriv]
  field_simp
  ring

/-- At fixed d and e, the derivative of the curvature with respect to the total thickness h is 6ed(3d − 2h)/h⁴. -/
theorem derivative_of_curvature_with_respect_to_thickness (h d e : ℝ) (hh : 0 < h) (hd : 0 < d) (he : 0 < e) :
    deriv (fun h ↦ 6 * e * d * (h - d) / h ^ 3) h = 6 * e * d * (3 * d - 2 * h) / h ^ 4 := by
  have hder : HasDerivAt (fun h ↦ 6 * e * d * (h - d) / h ^ 3) _ h :=
    (((hasDerivAt_id' _).sub_const d).const_mul (6 * e * d)).fun_div ((hasDerivAt_id' _).fun_pow 3) (by positivity)
  rw [hder.deriv]
  field_simp
  ring

/-- At the thickness h = 3d/2, the curvature is 8e/(9d). -/
theorem curvature_at_three_halves_damage_depth (d e : ℝ) (hd : 0 < d) (he : 0 < e) :
    6 * e * d * (3 * d / 2 - d) / (3 * d / 2) ^ 3 = 8 * e / (9 * d) := by
  field_simp
  ring

/-- At the thickness h = 3d/2, Stoney's curvature is three times the wafer's curvature 8e/(9d). -/
theorem stoney_triples_curvature_at_three_halves_damage_depth (d e : ℝ) (hd : 0 < d) (he : 0 < e) :
    6 * e * d / (3 * d / 2) ^ 2 = 3 * 8 * e / (9 * d) := by
  field_simp
  ring

/-- The curvature at thickness h = lam·d, divided by its value 8e/(9d) at h = 3d/2, is 27·(lam − 1)/(4·lam³). -/
theorem normalized_curvature_in_terms_of_thickness_ratio (d e lam : ℝ) (hd : 0 < d) (he : 0 < e) (hlam : 0 < lam) :
    6 * e * d * (lam * d - d) / (lam * d) ^ 3 / (8 * e / (9 * d)) = 27 * (lam - 1) / (4 * lam ^ 3) := by
  field_simp
  ring

/-- The curvature at thickness h = lam·d falls short of 8e/(9d), its value at h = 3d/2, by the fraction (2·lam − 3)²·(lam + 3)/(4·lam³). -/
theorem factorization_of_relative_curvature_shortfall (d e lam : ℝ) (hd : 0 < d) (he : 0 < e) (hlam : 0 < lam) :
    1 - 6 * e * d * (lam * d - d) / (lam * d) ^ 3 / (8 * e / (9 * d)) = (2 * lam - 3) ^ 2 * (lam + 3) / (4 * lam ^ 3) := by
  field_simp
  ring

end CurvatureAndStressOfAGround
